import Mathlib

/-!
# A polar linear rotor in a strong electric field: steps toward the pendular energy and orientation

A rigid linear molecule with dipole μ and rotational constant B in a static field ℰ has H/B = Ĵ² − w·cosθ, where w = μℰ/B and θ is the dipole–field angle. Levels carry their zero-field J and angular momentum projection M. Energies are in units of B; by Hellmann–Feynman, ⟨cosθ⟩ is minus the energy's w-derivative. At large w, a level becomes a two-dimensional oscillator state about θ=0, with coordinate ρ = (w/2)^(1/4)·θ and first correction A₁ = (M²−1)/3 − ρ⁴/12. This expansion and the matrix elements are taken as given.

Mq is |M|, nq the node count J−|M|, and sq the oscillator index 2nq+Mq+1. The variable x is w, except in the quartic, where it is the variable of the characteristic polynomial of cosθ among the free-rotor states with M=0 and J=0,1,2,3. All variables are assumed positive.
-/

open Real

namespace APolarLinearRotorInA

/-- The quartic x⁴ − 6x²/7 + 3/35, the characteristic polynomial of cosθ among the four lowest free-rotor states with M = 0, is the product of x² − (15 − 2√30)/35 and x² − (15 + 2√30)/35. -/
theorem cos_characteristic_quartic_factorization (x : ℝ) (hx : 0 < x) :
    (x ^ 2 - (15 - 2 * √30) / 35) * (x ^ 2 - (15 + 2 * √30) / 35) = x ^ 4 - 6 * x ^ 2 / 7 + 3 / 35 := by
  grind

/-- The small-angle constant (Mq² − 1/4)/3 from the centrifugal term (Mq² − 1/4)/sin²θ, together with the constant −1/4 of the angular equation, equals (Mq² − 1)/3, the constant part of A₁. -/
theorem constant_part_of_oscillator_correction (Mq : ℝ) (hMq : 0 < Mq) :
    (Mq ^ 2 - 1 / 4) / 3 - 1 / 4 = (Mq ^ 2 - 1) / 3 := by
  ring

/-- With s = 2nq + Mq + 1, the sum s² + nq(nq + Mq) + (nq + 1)(nq + Mq + 1) of the squared elements in row nq of the matrix of ρ², which represents ⟨ρ⁴⟩, equals (3s² − Mq² + 1)/2. -/
theorem rho_fourth_moment_closed_form (Mq nq : ℝ) (hMq : 0 < Mq) (hnq : 0 < nq) :
    (2 * nq + Mq + 1) ^ 2 + nq * (nq + Mq) + (nq + 1) * (nq + Mq + 1) = (3 * (2 * nq + Mq + 1) ^ 2 - Mq ^ 2 + 1) / 2 := by
  ring

/-- The mean of A₁, written as (Mq² − 1)/3 − ⟨ρ⁴⟩/12 with ⟨ρ⁴⟩ = (3sq² − Mq² + 1)/2 inserted, equals (3Mq² − 3 − sq²)/8. -/
theorem constant_term_of_pendular_energy (Mq sq : ℝ) (hMq : 0 < Mq) (hsq : 0 < sq) :
    (Mq ^ 2 - 1) / 3 - (3 * sq ^ 2 - Mq ^ 2 + 1) / 24 = (3 * Mq ^ 2 - 3 - sq ^ 2) / 8 := by
  ring

/-- Minus the derivative of the truncated pendular energy −x + sq·√(2x) + (3Mq² − 3 − sq²)/8 with respect to the reduced field x equals 1 − sq/√(2x), the pendular expression for ⟨cosθ⟩. -/
theorem pendular_orientation_from_energy_derivative (x Mq sq : ℝ) (hx : 0 < x) (hMq : 0 < Mq) (hsq : 0 < sq) :
    -deriv (fun x ↦ (-x) + sq * √(2 * x) + (3 * Mq ^ 2 - 3 - sq ^ 2) / 8) x = 1 - sq / √(2 * x) := by
  have hder : HasDerivAt (fun x ↦ (-x) + sq * √(2 * x) + (3 * Mq ^ 2 - 3 - sq ^ 2) / 8) _ x :=
    ((hasDerivAt_id' _).fun_neg.fun_add ((((hasDerivAt_id' _).const_mul 2).sqrt (by positivity)).const_mul sq)).add_const ((3 * Mq ^ 2 - 3 - sq ^ 2) / 8)
  rw [hder.deriv]
  ring

/-- The energy +x of a dipole pointing against the field, minus the truncated pendular energy of the level (J, M) = (1, 0) with oscillator index 3, equals 2x − 3√(2x) + 3/2. -/
theorem antialigned_energy_minus_pendular_energy (x : ℝ) (hx : 0 < x) :
    x - ((-x) + 3 * √(2 * x) + (0 - 3 - 3 ^ 2) / 8) = 2 * x - 3 * √(2 * x) + 3 / 2 := by
  ring

end APolarLinearRotorInA
